import Mathlib

/-!
# Relayed nuclear polarisation in a sphere and a slab: surface value and surface slope of the steady profile

A body's surface is held at a fixed nuclear polarisation. Spin diffusion (coefficient D) carries polarisation inward, while spin–lattice relaxation (time T₁) drives it toward its thermal value. The steady excess over thermal polarisation, divided by the surface excess, obeys ∇²u = u/L², with L = √(DT₁) and u = 1 on the surface.

Here x = R/L > 0, where R is the sphere's radius or the slab's half-thickness, and rho is the distance from the centre or mid-plane divided by R. The profiles are taken as given: u = sinh(x·rho)/(rho·sinh x) for the sphere and u = cosh(x·rho)/cosh x for the slab. The relay factor, the volume average of u, is given in closed form as fS (sphere) and fL (slab). Balancing surface inflow against relaxation equates it to L²·(area/volume) times the outward surface derivative of u: (3/x²)·du/d(rho) for the sphere and (1/x²)·du/d(rho) for the slab, at rho = 1.
-/

open Real

namespace RelayedNuclearPolarisationInASphere

/-- The sphere's steady profile sinh(x·rho)/(rho·sinh x) takes the value 1 at the surface, rho = 1. -/
theorem sphere_profile_eq_one_at_surface (x : ℝ) (hx : 0 < x) :
    sinh (x * 1) / (1 * sinh x) = 1 := by
  field_simp

/-- For the sphere, 3/x² times the derivative of the steady profile with respect to rho at the surface equals the relay factor fS = 3(x coth x − 1)/x². -/
theorem sphere_relay_factor_from_surface_slope (x fS : ℝ) (hx : 0 < x) (efS : fS = 3 * (x * cosh x / sinh x - 1) / x ^ 2) :
    3 * deriv (fun rho ↦ sinh (x * rho) / (rho * sinh x)) 1 / x ^ 2 = fS := by
  subst efS
  have hder : HasDerivAt (fun rho ↦ sinh (x * rho) / (rho * sinh x)) _ 1 :=
    ((hasDerivAt_id' _).const_mul x).sinh.fun_div ((hasDerivAt_id' _).mul_const (sinh x)) (by positivity)
  rw [hder.deriv]
  field_simp

/-- For the slab, 1/x² times the derivative of the steady profile with respect to rho at the face rho = 1 equals the relay factor fL = (tanh x)/x. -/
theorem slab_relay_factor_from_surface_slope (x fL : ℝ) (hx : 0 < x) (efL : fL = tanh x / x) :
    deriv (fun rho ↦ cosh (x * rho) / cosh x) 1 / x ^ 2 = fL := by
  subst efL
  have hder : HasDerivAt (fun rho ↦ cosh (x * rho) / cosh x) _ 1 :=
    ((hasDerivAt_id' _).const_mul x).cosh.div_const (cosh x)
  rw [hder.deriv]
  rw [Real.tanh_eq_sinh_div_cosh]
  field_simp

end RelayedNuclearPolarisationInASphere
